import Mathlib

/-!
# Logarithmic reset of a photodiode node through a transistor in weak inversion

A photodiode node (capacitance C, voltage V) is reset through a weak-inversion transistor with drain voltage vd: C·dV/dt = I₀·exp(−(V−V₀)/ut) − (I_R+I_L). Here ut = kT/q is the thermal voltage, I₀ the forward current at the starting voltage V₀, and I_R and I_L the constant reverse and load currents. With scaled time y = I₀t/(C·ut) and ep = (I_R+I_L)/I₀, the rise u = (V−V₀)/ut obeys du/dy = exp(−u) − ep, u(0) = 0.

The variable z has three meanings. In the settling of u, it is exp(−ep·y). In the final voltage vd − ut·log(1+z), it is I_L/I_R. In the residue ut·log((1+y)/(y+z)), it is exp(−δ/ut). The residue is how much lower a reset pulse ends, for ep = 0, when a previous exposure lowered the starting voltage by δ; there y is the pulse length, scaled with the unexposed I₀.
-/

open Real

namespace LogarithmicResetOfAPhotodiodeNode

/-- For positive y and ep, the rise u = log(exp(−ep·y) + (1 − exp(−ep·y))/ep) has derivative with respect to y equal to the reciprocal of the logarithm's argument minus ep. This is the node equation du/dy = exp(−u) − ep. -/
theorem rise_satisfies_node_equation (y ep : ℝ) (hy : 0 < y) (hep : 0 < ep)
    (hne : exp ((-ep) * y) + (1 - exp ((-ep) * y)) / ep ≠ 0) :
    deriv (fun y ↦ log (exp ((-ep) * y) + (1 - exp ((-ep) * y)) / ep)) y = 1 / (exp ((-ep) * y) + (1 - exp ((-ep) * y)) / ep) - ep := by
  have hder : HasDerivAt (fun y ↦ log (exp ((-ep) * y) + (1 - exp ((-ep) * y)) / ep)) _ y :=
    (((hasDerivAt_id' _).const_mul (-ep)).exp.fun_add ((((hasDerivAt_id' _).const_mul (-ep)).exp.const_sub 1).div_const ep)).log hne
  rw [hder.deriv]
  grind

/-- At y = 0 the expression for exp(u) equals 1, which is the initial condition u(0) = 0. -/
theorem exp_rise_eq_one_at_start (ep : ℝ) (hep : 0 < ep) :
    exp ((-ep) * 0) + (1 - exp ((-ep) * 0)) / ep = 1 := by
  norm_num

/-- Written as a function of the decay factor z = exp(−ep·y), the rise u = log(z + (1 − z)/ep) has derivative −(1 − ep) at z = 0, the long-time limit. -/
theorem settling_coefficient_of_rise (ep : ℝ) (hep : 0 < ep) :
    deriv (fun z ↦ log (z + (1 - z) / ep)) 0 = -(1 - ep) := by
  have hder : HasDerivAt (fun z ↦ log (z + (1 - z) / ep)) _ 0 :=
    ((hasDerivAt_id' _).fun_add (((hasDerivAt_id' _).const_sub 1).div_const ep)).log (by positivity)
  rw [hder.deriv]
  field_simp
  ring

/-- The final voltage vd − ut·log(1 + z) has derivative −ut with respect to the current ratio z = I_L/I_R at zero load. -/
theorem final_voltage_slope_at_zero_load (vd ut : ℝ) (hvd : 0 < vd) (hut : 0 < ut) :
    deriv (fun z ↦ vd - ut * log (1 + z)) 0 = -ut := by
  have hder : HasDerivAt (fun z ↦ vd - ut * log (1 + z)) _ 0 :=
    ((((hasDerivAt_id' _).const_add 1).log (by positivity)).const_mul ut).const_sub vd
  rw [hder.deriv]
  ring

/-- At z = exp(−δ/ut) = 0, the limit of a large previous signal, the residue in units of ut equals log(1 + 1/y). -/
theorem residue_saturation_value (y : ℝ) (hy : 0 < y) (hne : y + 0 ≠ 0) :
    log ((1 + y) / (y + 0)) = log (1 + 1 / y) := by
  field_simp
  ring

/-- The residue in units of ut, log((1 + y)/(y + z)), has derivative −1/y with respect to z = exp(−δ/ut) at z = 0. -/
theorem residue_slope_at_saturation (y : ℝ) (hy : 0 < y) (hne : y + 0 ≠ 0) :
    deriv (fun z ↦ log ((1 + y) / (y + z))) 0 = (-1) / y := by
  have hder : HasDerivAt (fun z ↦ log ((1 + y) / (y + z))) _ 0 :=
    ((hasDerivAt_const _ (1 + y)).fun_div ((hasDerivAt_id' _).const_add y) (by positivity)).log (by positivity)
  rw [hder.deriv]
  field_simp
  ring

end LogarithmicResetOfAPhotodiodeNode
